import Mathlib

/-!
# Empty neighbour pairs on a carbon-covered Ni(100) surface in the quasi-chemical approximation

Ammonia dehydrogenation, NH₃ → NH₂ + H, on Ni(100) is modelled as needing two adjacent empty sites of a square lattice partly occupied by carbon. The rate relative to the clean surface equals the probability that a nearest-neighbour pair is empty. With t the occupied fraction, this is (1 − t)² for randomly placed, immobile carbon on a large lattice. For a layer in equilibrium at temperature T, with interaction energy w between adjacent atoms (positive if repulsive), the quasi-chemical approximation gives the following expressions, taken as premises.

Here et = exp(−w/(k_B T)) is the Boltzmann factor of a C–C pair, and Bs = √(1 − 4t(1 − t)(1 − et)). Then xs = 2t(1 − t)/(1 + Bs) is the probability that a pair has its first site occupied and its second empty, and Ps = 1 − t − xs is the probability that both are empty.
-/

open Real

namespace EmptyNeighbourPairsOnACarbon

/-- Without C–C interaction, where the Boltzmann factor equals 1, the quasi-chemical expression for the empty-pair probability reduces to the random-layer value (1 − t)². -/
theorem quasichemical_empty_pair_eq_random_of_no_interaction (t : ℝ) (ht : 0 < t) (hne : 1 + √(1 - 4 * t * (1 - t) * (1 - 1)) ≠ 0) :
    1 - t - 2 * t * (1 - t) / (1 + √(1 - 4 * t * (1 - t) * (1 - 1))) = (1 - t) ^ 2 := by
  simp
  ring

/-- The quasi-chemical empty-pair probability Ps equals the random-layer value (1 − t)² minus the correction t(1 − t)(1 − Bs)/(1 + Bs). -/
theorem quasichemical_empty_pair_eq_random_sub_correction (t et Bs xs Ps : ℝ) (ht : 0 < t) (het : 0 < et) (hne : 1 + Bs ≠ 0)
    (eBs : Bs = √(1 - 4 * t * (1 - t) * (1 - et))) (exs : xs = 2 * t * (1 - t) / (1 + Bs))
    (ePs : Ps = 1 - t - xs) :
    Ps = (1 - t) ^ 2 - t * (1 - t) * (1 - Bs) / (1 + Bs) := by
  subst ePs exs eBs
  field_simp
  ring

end EmptyNeighbourPairsOnACarbon
